import Mathlib

/-!
# An ion in a sinusoidal lattice potential tilted by a uniform electric field

An ion or charged vacancy is modelled as a classical particle at position xs along its migration path. Without a field its energy is (Ws/2)(1 − cos(2π·xs/As)), where As is the lattice period and Ws the barrier from trough to crest. A static, uniform field along the path exerts the constant force Fs = qE (charge times field, both magnitudes), with xs measured along the force. It adds −Fs·xs to the energy and leaves Ws and As unchanged.

The phase is th = 2π·xs/As. The reduced field f = Fs·As/(π·Ws) is the ratio of Fs to the largest restoring force of the lattice, π·Ws/As. The symbol u denotes (1 − cos th − f·th)/2. The curvature at a field-free site is κ₀ = 2π²·Ws/As². The variables xs, th, f, Fs, As and Ws are taken positive.
-/

open Real

namespace AnIonInASinusoidalLattice

/-- At position As·th/(2π) and under the force f·π·Ws/As, the total energy equals Ws·u, with u = (1 − cos th − f·th)/2. -/
theorem tilted_energy_in_reduced_variables (f th As Ws u : ℝ) (hf : 0 < f) (hth : 0 < th) (hAs : 0 < As) (hWs : 0 < Ws)
    (eu : u = (1 - cos th - f * th) / 2) :
    Ws / 2 * (1 - cos (2 * π * (As * th / (2 * π)) / As)) - f * π * Ws / As * (As * th / (2 * π)) = Ws * u := by
  subst eu
  field_simp

/-- The derivative of the total energy with respect to the position xs is (π·Ws/As)(sin(2π·xs/As) − f), with f = Fs·As/(π·Ws). -/
theorem slope_of_tilted_energy (xs As Ws Fs : ℝ) (hxs : 0 < xs) (hAs : 0 < As) (hWs : 0 < Ws) (hFs : 0 < Fs) :
    deriv (fun xs ↦ Ws / 2 * (1 - cos (2 * π * xs / As)) - Fs * xs) xs = π * Ws / As * (sin (2 * π * xs / As) - Fs * As / (π * Ws)) := by
  have hder : HasDerivAt (fun xs ↦ Ws / 2 * (1 - cos (2 * π * xs / As)) - Fs * xs) _ xs :=
    (((((hasDerivAt_id' _).const_mul (2 * π)).div_const As).cos.const_sub 1).const_mul (Ws / 2)).fun_sub ((hasDerivAt_id' _).const_mul Fs)
  rw [hder.deriv]
  field_simp

/-- With f = Fs·As/(π·Ws), the polynomial Ws(1 − πf/2 + f²/2 + f⁴/24), taken as the fourth-order expansion of the barrier for a hop along the force, equals Ws − Fs·As/2 + (Fs·As)²/(2π²·Ws) + (Fs·As)⁴/(24π⁴·Ws³). -/
theorem quartic_barrier_polynomial_in_terms_of_force (As Ws Fs : ℝ) (hAs : 0 < As) (hWs : 0 < Ws) (hFs : 0 < Fs) :
    Ws * (1 - π * (Fs * As / (π * Ws)) / 2 + (Fs * As / (π * Ws)) ^ 2 / 2 + (Fs * As / (π * Ws)) ^ 4 / 24) = Ws - Fs * As / 2 + (Fs * As) ^ 2 / (2 * π ^ 2 * Ws) + (Fs * As) ^ 4 / (24 * π ^ 4 * Ws ^ 3) := by
  field_simp

/-- The energy Fs²/κ₀, twice the relaxation energy of a spring of stiffness κ₀ = 2π²·Ws/As² under the force Fs, equals the quadratic term (Fs·As)²/(2π²·Ws) of the barrier polynomial. -/
theorem twice_spring_relaxation_energy_eq_quadratic_term (As Ws Fs : ℝ) (hAs : 0 < As) (hWs : 0 < Ws) (hFs : 0 < Fs) :
    Fs ^ 2 / (2 * π ^ 2 * Ws / As ^ 2) = (Fs * As) ^ 2 / (2 * π ^ 2 * Ws) := by
  field_simp

end AnIonInASinusoidalLattice
